import Mathlib

/-!
# Charge centroid from two-sided injection shifts: Fowler–Nordheim slope and reading errors

Charge trapped during stress in a laterally uniform gate stack of linear dielectrics shifts the stack voltage needed for a fixed injection current. The current density is taken to obey the Fowler–Nordheim law J = fa·ff²·exp(−fb/ff), where ff is the field magnitude at the injecting electrode and fa, fb are positive constants unchanged by stress. With signed shifts V_s for substrate injection and V_g for gate injection, the charge centroid lies at the equivalent oxide distance d_g = T·V_s/(V_s − V_g) from the gate. This formula is taken as given.

In the theorems, tq is the stack's equivalent oxide thickness T, and p is V_s. The positive number g is V_g in the two partial derivatives, but −V_g in the common-offset theorem. The reading error del0 is added to both signed shifts.
-/

open Real

namespace ChargeCentroidFromTwoSidedInjection

/-- For positive fa, fb and ff, the derivative of the Fowler–Nordheim current density with respect to the field magnitude ff is fa·(2·ff + fb)·exp(−fb/ff). -/
theorem fowler_nordheim_current_deriv_field (fa fb ff : ℝ) (hfa : 0 < fa) (hfb : 0 < fb) (hff : 0 < ff) :
    deriv (fun ff ↦ fa * ff ^ 2 * exp ((-fb) / ff)) ff = fa * (2 * ff + fb) * exp ((-fb) / ff) := by
  have hder : HasDerivAt (fun ff ↦ fa * ff ^ 2 * exp ((-fb) / ff)) _ ff :=
    (((hasDerivAt_id' _).fun_pow 2).const_mul fa).fun_mul ((hasDerivAt_const _ (-fb)).fun_div (hasDerivAt_id' _) (by positivity)).exp
  rw [hder.deriv]
  field_simp
  ring

/-- For positive thickness tq and positive, unequal shifts V_s = p and V_g = g, the partial derivative of the centroid expression tq·p/(p − g) with respect to the substrate-injection shift p is −tq·g/(p − g)². -/
theorem centroid_deriv_substrate_shift (tq p g : ℝ) (htq : 0 < tq) (hp : 0 < p) (hg : 0 < g) (hne : p - g ≠ 0)
    (hne1 : (p - g) ^ 2 ≠ 0) :
    deriv (fun p ↦ tq * p / (p - g)) p = (-tq) * g / (p - g) ^ 2 := by
  have hder : HasDerivAt (fun p ↦ tq * p / (p - g)) _ p :=
    ((hasDerivAt_id' _).const_mul tq).fun_div ((hasDerivAt_id' _).sub_const g) hne
  rw [hder.deriv]
  ring

/-- For positive thickness tq and positive, unequal shifts V_s = p and V_g = g, the partial derivative of the centroid expression tq·p/(p − g) with respect to the gate-injection shift g is tq·p/(p − g)². -/
theorem centroid_deriv_gate_shift (tq p g : ℝ) (htq : 0 < tq) (hp : 0 < p) (hg : 0 < g) (hne : p - g ≠ 0)
    (hne1 : (p - g) ^ 2 ≠ 0) :
    deriv (fun g ↦ tq * p / (p - g)) g = tq * p / (p - g) ^ 2 := by
  have hder : HasDerivAt (fun g ↦ tq * p / (p - g)) _ g :=
    (hasDerivAt_const _ (tq * p)).fun_div ((hasDerivAt_id' _).const_sub p) hne
  rw [hder.deriv]
  ring

/-- For a positive shift V_s = p and a negative shift V_g = −g, adding the same positive error del0 to both changes the computed centroid distance by exactly tq·del0/(p + g). -/
theorem centroid_change_under_common_offset (tq p g del0 : ℝ) (htq : 0 < tq) (hp : 0 < p) (hg : 0 < g) (hdel0 : 0 < del0)
    (hne : p + del0 - ((-g) + del0) ≠ 0) :
    tq * (p + del0) / (p + del0 - ((-g) + del0)) - tq * p / (p + g) = tq * del0 / (p + g) := by
  ring

end ChargeCentroidFromTwoSidedInjection
